import Mathlib

/-!
# Field dependence of the capture barrier of an SiO₂ trap

An SiO₂ trap lies at distance xs from a silicon channel, in a uniform field of magnitude Fs pointing from gate to channel; dFs is a field increase. The electron's charge is −qs. The trap couples linearly to one classical harmonic lattice mode, equally stiff in both charge states, with reorganisation energy Ls. The lattice coordinate u relaxes to 0 (empty trap) or 1 (filled).

For an electron from the interface conduction-band edge, the relaxed filled-minus-empty energy is dEs = Ds − qs·Fs·xs, with zero-field value Ds. The total energies are Ls·u² (empty) and Ls·(u − 1)² + dEs (filled). Capture occurs at their crossing u = us, with activation energy Eas. An electron at energy en above the edge has total activation energy en + (Ls + dEs − en)²/(4·Ls). Ls, Ds, qs, xs, Fs, dFs, u and en are taken positive.
-/

open Real

namespace FieldDependenceOfTheCaptureBarrier

/-- At lattice coordinate u, the energy of the filled trap minus that of the empty trap is Ls − 2·Ls·u + dEs. -/
theorem filled_minus_empty_energy_linear_in_coordinate (Ls u dEs : ℝ) (hLs : 0 < Ls) (hu : 0 < u) :
    Ls * (u - 1) ^ 2 + dEs - Ls * u ^ 2 = Ls - 2 * Ls * u + dEs := by
  ring

/-- The empty and filled traps have equal energy at the lattice coordinate us = (Ls + Ds − qs·Fs·xs)/(2·Ls). -/
theorem energies_equal_at_crossing (Ls Ds qs xs Fs us : ℝ) (hLs : 0 < Ls) (hDs : 0 < Ds) (hqs : 0 < qs) (hxs : 0 < xs)
    (hFs : 0 < Fs) (eus : us = (Ls + Ds - qs * Fs * xs) / (2 * Ls)) :
    Ls * us ^ 2 = Ls * (us - 1) ^ 2 + Ds - qs * Fs * xs := by
  subst eus
  field_simp
  ring

/-- The elastic energy Ls·us² of the empty trap at the crossing equals the activation energy Eas = (Ls + Ds − qs·Fs·xs)²/(4·Ls). -/
theorem elastic_energy_at_crossing_eq_activation_energy (Ls Ds qs xs Fs Eas us : ℝ) (hLs : 0 < Ls) (hDs : 0 < Ds) (hqs : 0 < qs) (hxs : 0 < xs)
    (hFs : 0 < Fs) (eEas : Eas = (Ls + Ds - qs * Fs * xs) ^ 2 / (4 * Ls))
    (eus : us = (Ls + Ds - qs * Fs * xs) / (2 * Ls)) :
    Ls * us ^ 2 = Eas := by
  subst eus eEas
  field_simp
  ring

/-- The derivative of the activation energy with respect to the field Fs is −qs·xs·(Ls + Ds − qs·Fs·xs)/(2·Ls). -/
theorem activation_energy_field_derivative (Ls Ds qs xs Fs : ℝ) (hLs : 0 < Ls) (hDs : 0 < Ds) (hqs : 0 < qs) (hxs : 0 < xs)
    (hFs : 0 < Fs) :
    deriv (fun Fs ↦ (Ls + Ds - qs * Fs * xs) ^ 2 / (4 * Ls)) Fs = (-qs) * xs * (Ls + Ds - qs * Fs * xs) / (2 * Ls) := by
  have hder : HasDerivAt (fun Fs ↦ (Ls + Ds - qs * Fs * xs) ^ 2 / (4 * Ls)) _ Fs :=
    (((((hasDerivAt_id' _).const_mul qs).mul_const xs).const_sub (Ls + Ds)).fun_pow 2).div_const (4 * Ls)
  rw [hder.deriv]
  ring

/-- The derivative of the activation energy with respect to the field Fs is −qs·xs times the crossing coordinate us. -/
theorem activation_energy_field_derivative_via_crossing (Ls Ds qs xs Fs us : ℝ) (hLs : 0 < Ls) (hDs : 0 < Ds) (hqs : 0 < qs) (hxs : 0 < xs)
    (hFs : 0 < Fs) (eus : us = (Ls + Ds - qs * Fs * xs) / (2 * Ls)) :
    deriv (fun Fs ↦ (Ls + Ds - qs * Fs * xs) ^ 2 / (4 * Ls)) Fs = (-qs) * xs * us := by
  subst eus
  have hder : HasDerivAt (fun Fs ↦ (Ls + Ds - qs * Fs * xs) ^ 2 / (4 * Ls)) _ Fs :=
    (((((hasDerivAt_id' _).const_mul qs).mul_const xs).const_sub (Ls + Ds)).fun_pow 2).div_const (4 * Ls)
  rw [hder.deriv]
  ring

/-- The activation energy at the field Fs + dFs equals its linear extrapolation from Fs, Eas − qs·xs·us·dFs, plus the term (qs·xs·dFs)²/(4·Ls). -/
theorem activation_energy_eq_linear_extrapolation_plus_quadratic (Ls Ds qs xs Fs dFs Eas us : ℝ) (hLs : 0 < Ls) (hDs : 0 < Ds) (hqs : 0 < qs)
    (hxs : 0 < xs) (hFs : 0 < Fs) (hdFs : 0 < dFs)
    (eEas : Eas = (Ls + Ds - qs * Fs * xs) ^ 2 / (4 * Ls))
    (eus : us = (Ls + Ds - qs * Fs * xs) / (2 * Ls)) :
    (Ls + Ds - qs * (Fs + dFs) * xs) ^ 2 / (4 * Ls) = Eas - qs * xs * us * dFs + (qs * xs * dFs) ^ 2 / (4 * Ls) := by
  subst eus eEas
  ring

/-- For an electron at energy en above the band edge, the derivative of the total activation energy with respect to en is (Ls − dEs + en)/(2·Ls). -/
theorem total_activation_energy_derivative_in_electron_energy (Ls en dEs : ℝ) (hLs : 0 < Ls) (hen : 0 < en) :
    deriv (fun en ↦ en + (Ls + dEs - en) ^ 2 / (4 * Ls)) en = (Ls - dEs + en) / (2 * Ls) := by
  have hder : HasDerivAt (fun en ↦ en + (Ls + dEs - en) ^ 2 / (4 * Ls)) _ en :=
    (hasDerivAt_id' _).fun_add ((((hasDerivAt_id' _).const_sub (Ls + dEs)).fun_pow 2).div_const (4 * Ls))
  rw [hder.deriv]
  field_simp
  ring

end FieldDependenceOfTheCaptureBarrier
